import Mathlib

/-!
# Sudden expansion of a box: overlap antiderivative and second-moment terms

A particle of mass m is in the ground state, of energy ε = π²ħ²/(2mL²), between impenetrable walls at x = 0 and x = L. The right wall moves instantaneously to x = gs·L, where gs > 1 is the expansion ratio. The wave function is unchanged by the move: it is proportional to sin(πu) for 0 ≤ u ≤ 1 and zero beyond, where u = x/L. Level n = 1, 2, … of the new box has an eigenfunction proportional to sin(nπu/gs) and energy Eₙ = (n²/gs²)ε. Its amplitude is 2/√gs times the integral of sin(πu)·sin(nπu/gs) over 0 ≤ u ≤ 1. For n ≠ gs, squaring this gives the population Pₙ = 4gs³·sin²(nπ/gs)/(π²(gs² − n²)²), which is taken as given below. The second moment of the energy is ΣPₙEₙ². The theorems treat n and gs as positive real numbers.
-/

open Real

namespace SuddenExpansionOfABoxOverlap

/-- For u > 0 and n ≠ gs, the function gs·[n·sin(πu)·cos(nπu/gs) − gs·cos(πu)·sin(nπu/gs)]/(π(gs² − n²)) has derivative sin(πu)·sin(nπu/gs) with respect to u. Inside the old box, this product is the overlap integrand of the old ground state and new level n, up to normalisation. -/
theorem overlap_integrand_antiderivative (u gs n : ℝ) (hu : 0 < u) (hgs : 0 < gs) (hn : 0 < n) (hne : π * (gs ^ 2 - n ^ 2) ≠ 0) :
    deriv (fun u ↦ gs * (n * sin (π * u) * cos (n * π * u / gs) - gs * cos (π * u) * sin (n * π * u / gs)) / (π * (gs ^ 2 - n ^ 2))) u = sin (π * u) * sin (n * π * u / gs) := by
  have hder : HasDerivAt (fun u ↦ gs * (n * sin (π * u) * cos (n * π * u / gs) - gs * cos (π * u) * sin (n * π * u / gs)) / (π * (gs ^ 2 - n ^ 2))) _ u :=
    ((((((hasDerivAt_id' _).const_mul π).sin.const_mul n).fun_mul (((hasDerivAt_id' _).const_mul (n * π)).div_const gs).cos).fun_sub ((((hasDerivAt_id' _).const_mul π).cos.const_mul gs).fun_mul (((hasDerivAt_id' _).const_mul (n * π)).div_const gs).sin)).const_mul gs).div_const (π * (gs ^ 2 - n ^ 2))
  rw [hder.deriv]
  grind

/-- For n ≠ gs, the population Pₙ times (Eₙ/ε)² = (n²/gs²)² equals 4/(π²·gs) · n⁴/(n² − gs²)² · sin²(nπ/gs). This is the contribution of level n to the second moment of the energy, in units of ε². -/
theorem energy_second_moment_term_formula (gs n : ℝ) (hgs : 0 < gs) (hn : 0 < n) (hne : π ^ 2 * (gs ^ 2 - n ^ 2) ^ 2 ≠ 0)
    (hne1 : (n ^ 2 - gs ^ 2) ^ 2 ≠ 0) :
    4 * gs ^ 3 * (sin (n * π / gs)) ^ 2 / (π ^ 2 * (gs ^ 2 - n ^ 2) ^ 2) * (n ^ 2 / gs ^ 2) ^ 2 = 4 / (π ^ 2 * gs) * n ^ 4 / (n ^ 2 - gs ^ 2) ^ 2 * (sin (n * π / gs)) ^ 2 := by
  field_simp
  ring

end SuddenExpansionOfABoxOverlap
